import Mathlib

/-!
# Noise factor and inversion factor of a semiconductor optical amplifier

In an amplifier length dz, a mode holding n photons gains one with probability A(n+1)dz and loses one with probability Bn·dz. A and B are constant, A > B, and there is no other internal loss. Gs is the power gain and fs the noise factor, both linear ratios; ns = A/(A−B) is the inversion factor. For strong shot-noise-limited input, the noise factor is taken as 2·ns·(Gs−1)/Gs + 1/Gs. Readings fs and Gs give the inversion estimate (fs·Gs−1)/(2(Gs−1)). The variable t is the power transmission of an unrecorded input loss.

The transition's upper and lower states have Fermi occupations f₂ = 1/(1+exp(ea)) and f₁ = 1/(1+exp(eb)). Here ea and eb are each state's energy minus its own quasi-Fermi level, divided by the thermal energy kT. A and B are proportional to f₂(1−f₁) and f₁(1−f₂), with the same prefactor.
-/

open Real

namespace NoiseFactorAndInversionFactorOf

/-- For positive A, B and n, the changes of n² on gaining and on losing a photon, weighted by the rates A(n+1) and Bn, sum to 2(A−B)n² + (3A+B)n + A. -/
theorem squared_photon_number_rate (A B n : ℝ) (hA : 0 < A) (hB : 0 < B) (hn : 0 < n) :
    A * (n + 1) * ((n + 1) ^ 2 - n ^ 2) + B * n * ((n - 1) ^ 2 - n ^ 2) = 2 * (A - B) * n ^ 2 + (3 * A + B) * n + A := by
  ring

/-- For positive ns and positive gain Gs ≠ 1, inserting the noise factor 2·ns·(Gs−1)/Gs + 1/Gs into the inversion estimate returns ns. -/
theorem inversion_estimate_recovers_inversion_factor (ns Gs : ℝ) (hns : 0 < ns) (hGs : 0 < Gs) (hne : 2 * (Gs - 1) ≠ 0) :
    ((2 * ns * (Gs - 1) / Gs + 1 / Gs) * Gs - 1) / (2 * (Gs - 1)) = ns := by
  grind

/-- For positive fs and positive gain Gs ≠ 1, the inversion estimate minus the shortcut value fs/2 equals (fs−1)/(2(Gs−1)). -/
theorem inversion_estimate_minus_half_noise_factor (Gs fs : ℝ) (hGs : 0 < Gs) (hfs : 0 < fs) (hne : 2 * (Gs - 1) ≠ 0) :
    (fs * Gs - 1) / (2 * (Gs - 1)) - fs / 2 = (fs - 1) / (2 * (Gs - 1)) := by
  grind

/-- For positive fs and positive gain Gs ≠ 1, fs times the derivative of the inversion estimate with respect to fs, at fixed Gs, equals fs·Gs/(2(Gs−1)). -/
theorem inversion_estimate_sensitivity_to_noise_factor (Gs fs : ℝ) (hGs : 0 < Gs) (hfs : 0 < fs) (hne : 2 * (Gs - 1) ≠ 0) :
    fs * deriv (fun fs ↦ (fs * Gs - 1) / (2 * (Gs - 1))) fs = fs * Gs / (2 * (Gs - 1)) := by
  have hder : HasDerivAt (fun fs ↦ (fs * Gs - 1) / (2 * (Gs - 1))) _ fs :=
    (((hasDerivAt_id' _).mul_const Gs).sub_const 1).div_const (2 * (Gs - 1))
  rw [hder.deriv]
  ring

/-- For positive fs and positive gain Gs ≠ 1, Gs times the derivative of the inversion estimate with respect to Gs, at fixed fs, equals −Gs(fs−1)/(2(Gs−1)²). -/
theorem inversion_estimate_sensitivity_to_gain (Gs fs : ℝ) (hGs : 0 < Gs) (hfs : 0 < fs) (hne : 2 * (Gs - 1) ≠ 0)
    (hne1 : 2 * (Gs - 1) ^ 2 ≠ 0) :
    Gs * deriv (fun Gs ↦ (fs * Gs - 1) / (2 * (Gs - 1))) Gs = (-Gs) * (fs - 1) / (2 * (Gs - 1) ^ 2) := by
  have hder : HasDerivAt (fun Gs ↦ (fs * Gs - 1) / (2 * (Gs - 1))) _ Gs :=
    (((hasDerivAt_id' _).const_mul fs).sub_const 1).fun_div (((hasDerivAt_id' _).sub_const 1).const_mul 2) hne
  rw [hder.deriv]
  field_simp
  ring

/-- Let the inversion estimate be formed from the readings fs/t and Gs·t, with fs and Gs positive and Gs ≠ 1. Minus its derivative with respect to the transmission t, at t = 1, equals the estimate without input loss times Gs/(Gs−1). -/
theorem inversion_estimate_sensitivity_to_input_loss (Gs fs : ℝ) (hGs : 0 < Gs) (hfs : 0 < fs) (hne : 2 * (Gs * 1 - 1) ≠ 0)
    (hne1 : Gs - 1 ≠ 0) (hne2 : 2 * (Gs - 1) ≠ 0) :
    -deriv (fun t ↦ (fs / t * (Gs * t) - 1) / (2 * (Gs * t - 1))) 1 = (fs * Gs - 1) / (2 * (Gs - 1)) * Gs / (Gs - 1) := by
  have hder : HasDerivAt (fun t ↦ (fs / t * (Gs * t) - 1) / (2 * (Gs * t - 1))) _ 1 :=
    ((((hasDerivAt_const _ fs).fun_div (hasDerivAt_id' _) (by positivity)).fun_mul ((hasDerivAt_id' _).const_mul Gs)).sub_const 1).fun_div ((((hasDerivAt_id' _).const_mul Gs).sub_const 1).const_mul 2) (by positivity)
  rw [hder.deriv]
  field_simp
  ring

/-- Suppose both states lie above their own quasi-Fermi levels (ea > 0 and eb > 0, so f₂ and f₁ are both below 1/2) and their occupations are unequal. Then the inversion factor f₂(1−f₁)/(f₂−f₁) equals 1/(1 − exp(ea−eb)). -/
theorem inversion_factor_for_fermi_occupations_below_half (ea eb : ℝ) (hea : 0 < ea) (heb : 0 < eb) (hne : 1 / (1 + exp ea) - 1 / (1 + exp eb) ≠ 0)
    (hne1 : 1 - exp (ea - eb) ≠ 0) :
    1 / (1 + exp ea) * (1 - 1 / (1 + exp eb)) / (1 / (1 + exp ea) - 1 / (1 + exp eb)) = 1 / (1 - exp (ea - eb)) := by
  simp only [Real.exp_add, Real.exp_sub, Real.exp_neg]
  field_simp
  ring

/-- For positive ns and Gs, the derivative of the noise factor with respect to the gain Gs, at fixed ns, equals (2·ns−1)/Gs². -/
theorem noise_factor_derivative_with_respect_to_gain (ns Gs : ℝ) (hns : 0 < ns) (hGs : 0 < Gs) :
    deriv (fun Gs ↦ 2 * ns * (Gs - 1) / Gs + 1 / Gs) Gs = (2 * ns - 1) / Gs ^ 2 := by
  have hder : HasDerivAt (fun Gs ↦ 2 * ns * (Gs - 1) / Gs + 1 / Gs) _ Gs :=
    ((((hasDerivAt_id' _).sub_const 1).const_mul (2 * ns)).fun_div (hasDerivAt_id' _) (by positivity)).fun_add ((hasDerivAt_const _ 1).fun_div (hasDerivAt_id' _) (by positivity))
  rw [hder.deriv]
  ring

end NoiseFactorAndInversionFactorOf
